import Mathlib

/-!
# Thermal strain and stress in a crystal with linear or curved temperature fields

An unloaded, isotropic, linearly elastic crystal has thermal strain e. In Cartesian coordinates x, y, z, for e = gz (g: constant expansion coefficient times temperature gradient), take the displacement u = (gxz, gyz, g(z²−x²−y²)/2).

Consider a long cylinder (axis z, radial coordinate r, radius Rc, Young's modulus Ey, Poisson's ratio nu). Far from its ends, e = gz + a·z²/2 − hr·r²/4 gives the stresses σ_rr = −S₊(Rc²−r²) and σ_zz = S₋(2Rc²−4r²), tension positive, where
S₊ = Ey[(1+nu)hr − 2nu·a]/[16(1−nu²)],
S₋ = Ey[2a − (1+nu)hr]/[16(1−nu²)].
These formulas are taken as premises.

A thermal strain modulation em1·cos(kz) has amplitude em1 and wavenumber k. The steady temperature offset θ = Gs·z + (Gs/Ls)(z²/2−r²/4) has axial gradient Gs at z = 0, varying over the length Ls. The temperature-dependent expansion coefficient is de/dθ = al + bs·θ.
-/

open Real

namespace ThermalStrainAndStressInA

/-- The normal strain ∂u_x/∂x of the displacement u equals the thermal strain gz. -/
theorem normal_strain_xx_eq_thermal_strain (x z g : ℝ) :
    deriv (fun x ↦ g * x * z) x = g * z := by
  have hder : HasDerivAt (fun x ↦ g * x * z) _ x :=
    ((hasDerivAt_id' _).const_mul g).mul_const z
  rw [hder.deriv]
  ring

/-- The normal strain ∂u_y/∂y of the displacement u equals the thermal strain gz. -/
theorem normal_strain_yy_eq_thermal_strain (y z g : ℝ) :
    deriv (fun y ↦ g * y * z) y = g * z := by
  have hder : HasDerivAt (fun y ↦ g * y * z) _ y :=
    ((hasDerivAt_id' _).const_mul g).mul_const z
  rw [hder.deriv]
  ring

/-- The normal strain ∂u_z/∂z of the displacement u equals the thermal strain gz. -/
theorem normal_strain_zz_eq_thermal_strain (x y z g : ℝ) :
    deriv (fun z ↦ g * (z ^ 2 - x ^ 2 - y ^ 2) / 2) z = g * z := by
  have hder : HasDerivAt (fun z ↦ g * (z ^ 2 - x ^ 2 - y ^ 2) / 2) _ z :=
    (((((hasDerivAt_id' _).fun_pow 2).sub_const (x ^ 2)).sub_const (y ^ 2)).const_mul g).div_const 2
  rw [hder.deriv]
  ring

/-- The displacement u has no xz shear strain: ∂u_x/∂z + ∂u_z/∂x = 0. -/
theorem shear_strain_xz_vanishes (x y z g : ℝ) :
    deriv (fun z ↦ g * x * z) z + deriv (fun x ↦ g * (z ^ 2 - x ^ 2 - y ^ 2) / 2) x = 0 := by
  have hder1 : HasDerivAt (fun z ↦ g * x * z) _ z :=
    (hasDerivAt_id' _).const_mul (g * x)
  have hder2 : HasDerivAt (fun x ↦ g * (z ^ 2 - x ^ 2 - y ^ 2) / 2) _ x :=
    (((((hasDerivAt_id' _).fun_pow 2).const_sub (z ^ 2)).sub_const (y ^ 2)).const_mul g).div_const 2
  rw [hder1.deriv, hder2.deriv]
  ring

/-- The displacement u has no yz shear strain: ∂u_y/∂z + ∂u_z/∂y = 0. -/
theorem shear_strain_yz_vanishes (x y z g : ℝ) :
    deriv (fun z ↦ g * y * z) z + deriv (fun y ↦ g * (z ^ 2 - x ^ 2 - y ^ 2) / 2) y = 0 := by
  have hder1 : HasDerivAt (fun z ↦ g * y * z) _ z :=
    (hasDerivAt_id' _).const_mul (g * y)
  have hder2 : HasDerivAt (fun y ↦ g * (z ^ 2 - x ^ 2 - y ^ 2) / 2) _ y :=
    ((((hasDerivAt_id' _).fun_pow 2).const_sub (z ^ 2 - x ^ 2)).const_mul g).div_const 2
  rw [hder1.deriv, hder2.deriv]
  ring

/-- For positive a and hr, the axial stress at the side surface r = Rc equals −Ey·a·Rc²/[4(1−nu²)] times the factor 1 − hr/h×, where h× = 2a/(1+nu). -/
theorem surface_axial_stress_for_quadratic_thermal_strain (Rc a hr Ey nu : ℝ) (hRc : 0 < Rc) (ha : 0 < a) (hhr : 0 < hr) (hEy : 0 < Ey)
    (hnu : 0 < nu) (hne : 16 * (1 - nu ^ 2) ≠ 0) (hne1 : 4 * (1 - nu ^ 2) ≠ 0) :
    Ey / (16 * (1 - nu ^ 2)) * (2 * a - (1 + nu) * hr) * (2 * Rc ^ 2 - 4 * Rc ^ 2) = (-Ey) * a * Rc ^ 2 / (4 * (1 - nu ^ 2)) * (1 - hr * (1 + nu) / (2 * a)) := by
  field_simp
  ring

/-- At hr = 2a/(1+nu), the value that cancels the axial stress, the amplitude S₊ of the radial stress equals Ey·a/[8(1+nu)]. -/
theorem radial_stress_amplitude_where_axial_stress_cancels (a Ey nu : ℝ) (ha : 0 < a) (hEy : 0 < Ey) (hnu : 0 < nu) (hne : 16 * (1 - nu ^ 2) ≠ 0) :
    Ey / (16 * (1 - nu ^ 2)) * ((1 + nu) * (2 * a / (1 + nu)) - 2 * nu * a) = Ey * a / (8 * (1 + nu)) := by
  grind

/-- With hr = 0 and a = −k²·em1, the curvature of em1·cos(kz) at a crest, the axial stress formula for quadratic thermal strain gives Ey·em1·(k·Rc)²/[4(1−nu²)] at the side surface. -/
theorem surface_axial_stress_for_curvature_of_modulation_crest (Rc Ey nu k em1 : ℝ) (hRc : 0 < Rc) (hEy : 0 < Ey) (hnu : 0 < nu) (hk : 0 < k)
    (hem1 : 0 < em1) (hne : 16 * (1 - nu ^ 2) ≠ 0) (hne1 : 4 * (1 - nu ^ 2) ≠ 0) :
    Ey / (16 * (1 - nu ^ 2)) * (2 * ((-k ^ 2) * em1) - (1 + nu) * 0) * (2 * Rc ^ 2 - 4 * Rc ^ 2) = Ey * em1 * (k * Rc) ^ 2 / (4 * (1 - nu ^ 2)) := by
  field_simp
  ring

/-- Take a = al·Gs/Ls + bs·Gs² and hr = al·Gs/Ls, the second-order coefficients of the thermal strain for the steady profile with temperature-dependent expansion. The axial stress at the side surface then equals −Ey·al·Gs·Rc²/[8(1+nu)Ls] times the factor 1 + Gs/G×, where G× = (1−nu)·al/(2·bs·Ls). -/
theorem surface_axial_stress_for_steady_profile_with_varying_expansion (Rc Ey nu al bs Gs Ls : ℝ) (hRc : 0 < Rc) (hEy : 0 < Ey) (hnu : 0 < nu) (hal : 0 < al)
    (hbs : 0 < bs) (hGs : 0 < Gs) (hLs : 0 < Ls) (hne : 16 * (1 - nu ^ 2) ≠ 0)
    (hne1 : (1 - nu) * al ≠ 0) :
    Ey / (16 * (1 - nu ^ 2)) * (2 * (al * Gs / Ls + bs * Gs ^ 2) - (1 + nu) * (al * Gs / Ls)) * (2 * Rc ^ 2 - 4 * Rc ^ 2) = (-Ey) * al * Gs * Rc ^ 2 / (8 * (1 + nu) * Ls) * (1 + Gs * 2 * bs * Ls / ((1 - nu) * al)) := by
  grind

end ThermalStrainAndStressInA
